import Mathlib

/-!
# Inverse permittivity of a polar–nonpolar superlattice beyond the assumption P = D

Polar HfZrO₄ layers (thickness t_F) alternate with nonpolar Al₂O₃ layers (thickness t_A); f = t_F/(t_F + t_A) is the polar fraction. Fields and polarizations are uniform within each layer and point along the stacking direction. Without free charge, the displacement D = ε₀Eᵢ + Pᵢ is the same in every layer. For small signals about the unpolarized state, field and polarization obey Eᵢ = aᵢPᵢ, with a_F < 0 < a_A. The positive dimensionless coefficients are x = ε₀a_A and y = −ε₀a_F.

The variable full is the inverse relative permittivity 1/ε_r = ε₀Ē/D, with Ē the thickness-averaged field. Its expression (1 − f)x/(1 + x) − fy/(1 − y) is taken as a premise. Assuming Pᵢ = D gives (1 − f)x − fy instead. The auxiliary factor s scales x and y together.
-/

open Real

namespace InversePermittivityOfAPolarNonpolar

/-- With x and y replaced by sx and sy, the derivative of the inverse permittivity with respect to s at s = 0 is (1 − f)x − fy, the value obtained by assuming Pᵢ = D. -/
theorem inverse_permittivity_linear_term_eq_p_equals_d_result (x y f : ℝ) (hx : 0 < x) (hy : 0 < y) (hf : 0 < f) (hne : 1 + 0 * x ≠ 0)
    (hne1 : 1 - 0 * y ≠ 0) :
    deriv (fun s ↦ (1 - f) * s * x / (1 + s * x) - f * s * y / (1 - s * y)) 0 = (1 - f) * x - f * y := by
  have hder : HasDerivAt (fun s ↦ (1 - f) * s * x / (1 + s * x) - f * s * y / (1 - s * y)) _ 0 :=
    ((((hasDerivAt_id' _).const_mul (1 - f)).mul_const x).fun_div (((hasDerivAt_id' _).mul_const x).const_add 1) (by positivity)).fun_sub ((((hasDerivAt_id' _).const_mul f).mul_const y).fun_div (((hasDerivAt_id' _).mul_const y).const_sub 1) (by positivity))
  rw [hder.deriv]
  ring

/-- For y ≠ 1, the inverse permittivity equals the Pᵢ = D value (1 − f)x − fy, minus the quadratic correction (1 − f)x² + fy², plus the exact remainder (1 − f)x³/(1 + x) − fy³/(1 − y). -/
theorem inverse_permittivity_expansion_with_exact_remainder (x y f full : ℝ) (hx : 0 < x) (hy : 0 < y) (hf : 0 < f) (hne : 1 - y ≠ 0)
    (efull : full = (1 - f) * x / (1 + x) - f * y / (1 - y)) :
    full = (1 - f) * x - f * y - (1 - f) * x ^ 2 - f * y ^ 2 + (1 - f) * x ^ 3 / (1 + x) - f * y ^ 3 / (1 - y) := by
  subst efull
  field_simp
  ring

/-- For y ≠ 1, the inverse permittivity equals (x + y)(f_c − f)/((1 + x)(1 − y)), where f_c = x(1 − y)/(x + y) is the value of f at which this expression vanishes. -/
theorem inverse_permittivity_factors_through_critical_fraction (x y f full : ℝ) (hx : 0 < x) (hy : 0 < y) (hf : 0 < f) (hne : 1 - y ≠ 0)
    (hne1 : (1 + x) * (1 - y) ≠ 0) (efull : full = (1 - f) * x / (1 + x) - f * y / (1 - y)) :
    full = (x + y) * (x * (1 - y) / (x + y) - f) / ((1 + x) * (1 - y)) := by
  subst efull
  field_simp
  ring

end InversePermittivityOfAPolarNonpolar
